import Mathlib

/-!
# Algebraic steps in the α³ QED energy shift of a light atom

These steps belong to the QED energy shift of order α³ hartree of a light atom, with ħ=c=m=1. The fine-structure constant α is al, and e²=4πα. The electron form factors are F₁=1−(αq²/3π)(ln(1/λ)−3/8) and F₂=α/2π, for momentum transfer q and photon mass λ.

Two electrons exchange one or two photons. In the retardation series for one transverse photon, xi stands for the summation index n. For two transverse photons whose momenta, of magnitudes k and k′, add vectorially to the transfer, xi=(k+k′)/q and eta=(k−k′)/q. In the box and crossed-box graphs, k is the magnitude of the spatial loop momentum, y is the loop energy after the rotation ω=iy, Q2=y²+k² is the squared Euclidean loop momentum, and Dy=Q2²+4y² is the denominator of the electron's forward Compton tensor.
-/

open Real

namespace AlgebraicStepsInTheQedEnergy

/-- In the coefficient of ∇²V for a Coulomb potential energy V, the term (α/3π)(−3/8) from F₁ and the anomalous-moment correction 2F₂/8 to the Darwin term cancel: adding both to α leaves α. -/
theorem anomalous_darwin_term_cancels_dirac_form_factor_constant (al : ℝ) (hal : 0 < al) :
    al / (3 * π) * ((-3) / 8) + 2 * (al / (2 * π)) / 8 + al = al := by
  ring

/-- The coupling e², the Coulomb factor 4πα, the solid angle 4π and the photon-line factor 1/(2(2π)³) multiply to 4α², the prefactor of the retardation potential of one transverse photon. -/
theorem one_photon_retardation_prefactor (al : ℝ) (hal : 0 < al) :
    (4 * π * al) ^ 2 * 4 * π / (2 * (2 * π) ^ 3) = 4 * al ^ 2 := by
  field_simp
  ring

/-- With n = xi > 0, nonzero denominators and cₙ = −2/((2n−1)(2n+1)(2n+3)), the retardation summand cₙ(1/(2n) + 1/(2n+2)) equals −(1/3)[4/((2n−1)(2n+3)) − 1/(n(n+1))]. -/
theorem retardation_summand_in_telescoping_form (xi : ℝ) (hxi : 0 < xi) (hne : (2 * xi - 1) * (2 * xi + 1) * (2 * xi + 3) ≠ 0)
    (hne1 : (2 * xi - 1) * (2 * xi + 3) ≠ 0) :
    (-2) / ((2 * xi - 1) * (2 * xi + 1) * (2 * xi + 3)) * (1 / (2 * xi) + 1 / (2 * xi + 2)) = (-(1 / 3)) * (4 / ((2 * xi - 1) * (2 * xi + 3)) - 1 / (xi * (xi + 1))) := by
  grind

/-- The factor e⁴/4, the π of the volume element in the variables xi and eta, and the measure factor 1/(2π)³ multiply to α²/2, the magnitude of the prefactor for the exchange of two transverse photons. -/
theorem two_transverse_photon_prefactor (al : ℝ) (hal : 0 < al) :
    (4 * π * al) ^ 2 / 4 * π / (2 * π) ^ 3 = al ^ 2 / 2 := by
  field_simp
  ring

/-- Let cos χ, with χ the angle between the two photons, be given by the law of cosines with k/q = (xi+eta)/2 and k′/q = (xi−eta)/2. For positive xi and eta and nonzero denominators, 1 − cos²χ = 4(xi²−1)(1−eta²)/(xi²−eta²)². -/
theorem sin_squared_of_angle_between_photons (xi eta : ℝ) (hxi : 0 < xi) (heta : 0 < eta)
    (hne : 2 * ((xi + eta) / 2) * ((xi - eta) / 2) ≠ 0) (hne1 : (xi ^ 2 - eta ^ 2) ^ 2 ≠ 0) :
    1 - ((1 - ((xi + eta) / 2) ^ 2 - ((xi - eta) / 2) ^ 2) / (2 * ((xi + eta) / 2) * ((xi - eta) / 2))) ^ 2 = 4 * (xi ^ 2 - 1) * (1 - eta ^ 2) / (xi ^ 2 - eta ^ 2) ^ 2 := by
  grind

/-- The factor e⁴/2, the solid angle 4π and the loop measure factor 1/(2π)⁴ multiply to 2α²/π, the magnitude of the prefactor of the box and crossed-box integral. -/
theorem box_graph_prefactor (al : ℝ) (hal : 0 < al) :
    (4 * π * al) ^ 2 / 2 * 4 * π / (2 * π) ^ 4 = 2 * al ^ 2 / π := by
  field_simp
  ring

/-- For positive k and y, the term 16y⁴/(Q2²·Dy²) of the rotated box integrand splits into 1/Q2² − 1/Dy − 4y²/Dy². -/
theorem box_integrand_partial_fractions (k y Q2 Dy : ℝ) (hk : 0 < k) (hy : 0 < y) (eQ2 : Q2 = y ^ 2 + k ^ 2)
    (eDy : Dy = Q2 ^ 2 + 4 * y ^ 2) :
    16 * y ^ 4 / (Q2 ^ 2 * Dy ^ 2) = 1 / Q2 ^ 2 - 1 / Dy - 4 * y ^ 2 / Dy ^ 2 := by
  subst eDy eQ2
  field_simp
  ring

end AlgebraicStepsInTheQedEnergy
